import Mathlib

/-!
# Decay constant in the band gap of a diatomic chain

A periodic chain alternates heavy masses ma and light masses mb, joined by equal lossless springs of stiffness ks. Newton's equations, for displacements that change by a factor λ per cell, give the dispersion relation (2·ks − ma·ω²)(2·ks − mb·ω²) = ks²·(2 + λ + 1/λ), with ω the angular frequency. In the band gap between 2·ks/ma and 2·ks/mb, wgap is the squared angular frequency ω², and s is its offset from the centre of the gap, ks·(1/ma + 1/mb), in units of half the gap's width in ω². The mass ratio ma/mb is q. With λ = −exp(−κ), the decay constant per cell is κ = 2·arsinh((q − 1)/(2√q)·√(1 − s²)).
-/

open Real

namespace DecayConstantInTheBandGap

/-- At a squared frequency with offset s > 0 from the gap centre, the left side of the dispersion relation equals −ks²·(q − 1)²·(1 − s²)/q, where q = ma/mb. -/
theorem dispersion_product_at_gap_offset (ks ma mb s wgap : ℝ) (hks : 0 < ks) (hma : 0 < ma) (hmb : 0 < mb) (hs : 0 < s)
    (ewgap : wgap = ks * (1 / ma + 1 / mb) + s * ks * (1 / mb - 1 / ma)) :
    (2 * ks - ma * wgap) * (2 * ks - mb * wgap) = (-ks ^ 2) * (ma / mb - 1) ^ 2 * (1 - s ^ 2) / (ma / mb) := by
  subst ewgap
  field_simp
  ring

/-- The derivative of the decay constant per cell with respect to the offset s is zero at the gap centre, s = 0. -/
theorem deriv_decay_constant_zero_at_gap_centre (q : ℝ) (hq : 0 < q) :
    deriv (fun s ↦ 2 * arsinh ((q - 1) / (2 * √q) * √(1 - s ^ 2))) 0 = 0 := by
  have hder : HasDerivAt (fun s ↦ 2 * arsinh ((q - 1) / (2 * √q) * √(1 - s ^ 2))) _ 0 :=
    (((((hasDerivAt_id' _).fun_pow 2).const_sub 1).sqrt (by positivity)).const_mul ((q - 1) / (2 * √q))).arsinh.const_mul 2
  rw [hder.deriv]
  ring

end DecayConstantInTheBandGap
